import Mathlib

/-!
# Resistance of a doped source-drain extension with random dopant counts

A boron-doped bar consists of equal, neutral slabs of length ℓ in series. Each dopant supplies one hole of charge q and constant mobility μ, so a slab with n dopants has resistance ℓ²/(qμn). The bar's resistance R, divided by that of the uniformly doped bar R₀, is the average of m/n over the slabs, where m is the mean count per slab.

In the first three theorems y = 1/m. The counts are Poisson distributed, with empty slabs excluded. For large m, write n = m(1 + δ), expand m/n and (m/n)² through δ⁴, and average using the Poisson moments ⟨δ⟩ = 0, ⟨δ²⟩ = y, ⟨δ³⟩ = y², ⟨δ⁴⟩ = 3y² + y³.

In the last two theorems x and y are the dopant counts of two slabs, taken as positive real numbers.
-/

open Real

namespace ResistanceOfADopedSourceDrain

/-- Inserting the Poisson moments into 1 − δ + δ² − δ³ + δ⁴, the truncated expansion of the normalised slab resistance m/n, gives 1 + y + 2y² + y³, where y = 1/m. -/
theorem truncated_mean_slab_resistance (y : ℝ) (hy : 0 < y) :
    1 + y - y ^ 2 + (3 * y ^ 2 + y ^ 3) = 1 + y + 2 * y ^ 2 + y ^ 3 := by
  ring

/-- Inserting the Poisson moments into 1 − 2δ + 3δ² − 4δ³ + 5δ⁴, the truncated expansion of (m/n)², gives 1 + 3y + 11y² + 5y³, where y = 1/m. -/
theorem truncated_mean_square_slab_resistance (y : ℝ) (hy : 0 < y) :
    1 + 3 * y - 4 * y ^ 2 + 5 * (3 * y ^ 2 + y ^ 3) = 1 + 3 * y + 11 * y ^ 2 + 5 * y ^ 3 := by
  ring

/-- With the mean square and the mean of m/n each kept to second order in y = 1/m, the mean square minus the squared mean equals y + 6y² − 4y³ − 4y⁴. -/
theorem slab_variance_from_second_order_moments (y : ℝ) (hy : 0 < y) :
    1 + 3 * y + 11 * y ^ 2 - (1 + y + 2 * y ^ 2) ^ 2 = y + 6 * y ^ 2 - 4 * y ^ 3 - 4 * y ^ 4 := by
  ring

/-- In units of ℓ²/(qμ), the series resistance of two slabs with x and y dopants, minus the resistance of one slab of length 2ℓ holding all x + y dopants, equals (x − y)²/(xy(x + y)). -/
theorem resistance_drop_on_pooling_two_slabs (x y : ℝ) (hx : 0 < x) (hy : 0 < y) :
    1 / x + 1 / y - 4 / (x + y) = (x - y) ^ 2 / (x * y * (x + y)) := by
  field_simp
  ring

/-- For two slabs sharing a fixed total of x + y dopants, so that m = (x + y)/2, the ratio R/R₀, which is the average of m/x and m/y, equals (x + y)²/(4xy). -/
theorem two_slab_resistance_ratio_at_fixed_total_count (x y : ℝ) (hx : 0 < x) (hy : 0 < y) :
    ((x + y) / (2 * x) + (x + y) / (2 * y)) / 2 = (x + y) ^ 2 / (4 * x * y) := by
  field_simp
  ring

end ResistanceOfADopedSourceDrain
